import Mathlib

/-!
# Source-drain partition of the channel charge in a long-channel HEMT

The gated channel of a long-channel high-electron-mobility transistor is in a steady state. Electrons move by drift with constant mobility, the gate capacitance per area is uniform, no charge is trapped and no conduction current crosses the barrier. The overdrive is the gate potential minus the threshold voltage and the local channel potential. The electron charge at distance x from the source end of a channel of length L is assigned to the drain with weight x/L and to the source with weight 1 − x/L.

r is the overdrive at the drain end divided by that at the source end. gD, gS and gT are the magnitudes of the drain charge, the source charge and the total channel charge, each divided by the product of the total gate capacitance and the source-end overdrive. share is the drain charge divided by the total channel charge.
-/

open Real

namespace SourceDrainPartitionOfTheChannel

/-- The scaled drain and source charges, as given by their formulas in r, add up to the scaled total channel charge. -/
theorem drain_charge_add_source_charge_eq_total (r gD gS gT : ℝ) (hr : 0 < r)
    (egD : gD = (4 + 8 * r + 12 * r ^ 2 + 6 * r ^ 3) / (15 * (1 + r) ^ 2))
    (egS : gS = (6 + 12 * r + 8 * r ^ 2 + 4 * r ^ 3) / (15 * (1 + r) ^ 2))
    (egT : gT = 2 * (1 + r + r ^ 2) / (3 * (1 + r))) :
    gD + gS = gT := by
  subst egT egS egD
  field_simp
  ring

/-- Replacing r by 1/r in the formula for the scaled drain charge and multiplying by r gives the scaled source charge. -/
theorem source_charge_from_drain_charge_by_interchange_of_ends (r gS : ℝ) (hr : 0 < r)
    (egS : gS = (6 + 12 * r + 8 * r ^ 2 + 4 * r ^ 3) / (15 * (1 + r) ^ 2)) :
    r * ((4 + 8 * (1 / r) + 12 * (1 / r) ^ 2 + 6 * (1 / r) ^ 3) / (15 * (1 + 1 / r) ^ 2)) = gS := by
  subst egS
  field_simp
  ring

/-- The scaled drain charge divided by the scaled total charge equals (2 + 4r + 6r² + 3r³)/(5(1 + r)(1 + r + r²)), the drain share. -/
theorem drain_share_eq_drain_charge_div_total (r gD gT share : ℝ) (hr : 0 < r)
    (egD : gD = (4 + 8 * r + 12 * r ^ 2 + 6 * r ^ 3) / (15 * (1 + r) ^ 2))
    (egT : gT = 2 * (1 + r + r ^ 2) / (3 * (1 + r)))
    (eshare : share = (2 + 4 * r + 6 * r ^ 2 + 3 * r ^ 3) / (5 * (1 + r) * (1 + r + r ^ 2))) :
    gD / gT = share := by
  subst eshare egT egD
  field_simp
  ring

/-- The scaled source charge minus the scaled drain charge equals 2(1 − r)(1 + 3r + r²)/(15(1 + r)²). -/
theorem source_charge_sub_drain_charge (r gD gS : ℝ) (hr : 0 < r)
    (egD : gD = (4 + 8 * r + 12 * r ^ 2 + 6 * r ^ 3) / (15 * (1 + r) ^ 2))
    (egS : gS = (6 + 12 * r + 8 * r ^ 2 + 4 * r ^ 3) / (15 * (1 + r) ^ 2)) :
    gS - gD = 2 * (1 - r) * (1 + 3 * r + r ^ 2) / (15 * (1 + r) ^ 2) := by
  subst egS egD
  ring

/-- One half minus the drain share equals (1 − r)(1 + 3r + r²)/(10(1 + r)(1 + r + r²)). -/
theorem half_sub_drain_share (r share : ℝ) (hr : 0 < r)
    (eshare : share = (2 + 4 * r + 6 * r ^ 2 + 3 * r ^ 3) / (5 * (1 + r) * (1 + r + r ^ 2))) :
    1 / 2 - share = (1 - r) * (1 + 3 * r + r ^ 2) / (10 * (1 + r) * (1 + r + r ^ 2)) := by
  subst eshare
  field_simp
  ring

end SourceDrainPartitionOfTheChannel
